import Mathlib

/-!
# True temperature error of a PI-controlled furnace on a ramp

A linear PI loop, starting from rest, drives a furnace along a setpoint rising at the constant rate Rr. The furnace is first-order with time constant ta, and its thermocouple has unit gain and lag tb. gg is the loop gain (furnace gain times controller gain), Tj the integral time and q a fractional rise of the gain. The true error is furnace temperature minus setpoint.

p is the Laplace variable, taken real and positive. Cp is the transfer function from recorded error (setpoint minus reading) to furnace temperature, Dp the characteristic polynomial of the loop, and Ep the transform of the true error as a single fraction over Dp.

Two results are taken as given: the settled true error Rr·(tb − Tj/gg), and the stability condition that Tj exceed gg·ta·tb/((1 + gg)·(ta + tb)). Tf is this lower limit of the integral time, and tbm is the limiting sensor lag at given Tj.
-/

open Real

namespace TrueTemperatureErrorOfAPi

/-- The closed-loop response to the ramp, minus the ramp itself, has the Laplace transform Ep. -/
theorem true_error_transform_on_ramp (p Rr gg Tj ta tb Cp Dp Ep : ℝ) (hp : 0 < p) (hRr : 0 < Rr) (hgg : 0 < gg) (hTj : 0 < Tj)
    (hta : 0 < ta) (htb : 0 < tb) (eCp : Cp = gg * (1 + 1 / (Tj * p)) / (ta * p + 1))
    (eDp : Dp = Tj * p * (ta * p + 1) * (tb * p + 1) + gg * (Tj * p + 1))
    (eEp : Ep = Rr / p * (gg * tb * (Tj * p + 1) - Tj * (ta * p + 1) * (tb * p + 1)) / Dp) :
    Rr / p ^ 2 * (Cp / (1 + Cp / (tb * p + 1)) - 1) = Ep := by
  subst eEp eDp eCp
  field_simp
  ring

/-- With the integral time at its stability limit Tf, the settled-error formula gives Rr·tb·(1 − ta/((1 + gg)·(ta + tb))). -/
theorem settled_error_at_integral_time_limit (Rr gg ta tb Tf : ℝ) (hRr : 0 < Rr) (hgg : 0 < gg) (hta : 0 < ta) (htb : 0 < tb)
    (eTf : Tf = gg * ta * tb / ((1 + gg) * (ta + tb))) :
    Rr * (tb - Tf / gg) = Rr * tb * (1 - ta / ((1 + gg) * (ta + tb))) := by
  subst eTf
  field_simp

/-- For the sensor lag tbm, the stability limit of the integral time equals the given integral time Tj. -/
theorem integral_time_limit_at_limiting_sensor_lag (gg Tj ta tbm : ℝ) (hgg : 0 < gg) (hTj : 0 < Tj) (hta : 0 < ta)
    (hne : gg * ta - Tj * (1 + gg) ≠ 0) (hne1 : ta + tbm ≠ 0)
    (etbm : tbm = Tj * ta * (1 + gg) / (gg * ta - Tj * (1 + gg))) :
    gg / (1 + gg) * ta * tbm / (ta + tbm) = Tj := by
  subst etbm
  grind

/-- If the loop gain is higher by the fraction q than the zero-error value Tj/tb, the settled-error formula gives Rr·tb·q/(1 + q). -/
theorem settled_error_after_gain_rise_from_cancellation (Rr Tj tb q : ℝ) (hRr : 0 < Rr) (hTj : 0 < Tj) (htb : 0 < tb) (hq : 0 < q) :
    Rr * (tb - Tj / (Tj / tb * (1 + q))) = Rr * tb * q / (1 + q) := by
  field_simp
  ring

end TrueTemperatureErrorOfAPi
